import Mathlib

/-!
# Substrate resistance of a current loop: leading terms in three regimes

A single-turn filamentary circular loop of radius aa (a) carries a uniform current of angular frequency om (ω) at height hh (h) above a conducting half-space of permeability mu (μ₀). The fields are quasi-static and the coupling is magnetic. The substrate has skin depth dl (δ), so its conductivity σ appears in the theorems as 2/(om·mu·dl²). All variables are positive.

Eddy currents add a resistance R = πμ₀ωa·Im F to the loop, where F is a dimensionless Bessel integral depending only on s = a/δ and η = h/a. The leading terms of Im F are taken as given: 2s²/(3π) for h = 0 and a ≪ δ; 1/(2πηs) for δ ≪ h ≪ a; and 3/(32η⁴s) for h much larger than both a and δ. The theorems are the algebraic steps that rewrite the corresponding resistances in terms of σ.
-/

open Real

namespace SubstrateResistanceOfACurrentLoop

/-- The resistance πμ₀ωa·2s²/(3π), the leading term for a loop on the surface with a ≪ δ, equals μ₀²ω²σa³/3. -/
theorem surface_loop_unscreened_resistance_in_terms_of_conductivity (om mu dl aa : ℝ) (hom : 0 < om) (hmu : 0 < mu) (hdl : 0 < dl) (haa : 0 < aa) :
    π * mu * om * aa * (2 * (aa / dl) ^ 2 / (3 * π)) = mu ^ 2 * om ^ 2 * (2 / (om * mu * dl ^ 2)) * aa ^ 3 / 3 := by
  field_simp

/-- The resistance πμ₀ωa/(2πηs), the leading term for δ ≪ h ≪ a, equals a/(σδh). -/
theorem close_loop_screened_resistance_in_terms_of_conductivity (om mu dl aa hh : ℝ) (hom : 0 < om) (hmu : 0 < mu) (hdl : 0 < dl) (haa : 0 < aa)
    (hhh : 0 < hh) :
    π * mu * om * aa / (2 * π * (hh / aa) * (aa / dl)) = aa / (2 / (om * mu * dl ^ 2) * dl * hh) := by
  field_simp

/-- The resistance πμ₀ωa·3/(32η⁴s), the leading term for δ ≪ h and a ≪ h, equals 3πa⁴/(16σδh⁴). -/
theorem distant_loop_screened_resistance_in_terms_of_conductivity (om mu dl aa hh : ℝ) (hom : 0 < om) (hmu : 0 < mu) (hdl : 0 < dl) (haa : 0 < aa)
    (hhh : 0 < hh) :
    π * mu * om * aa * 3 / (32 * (hh / aa) ^ 4 * (aa / dl)) = 3 * π * aa ^ 4 / (16 * (2 / (om * mu * dl ^ 2)) * dl * hh ^ 4) := by
  field_simp
  ring

end SubstrateResistanceOfACurrentLoop
